import Mathlib

/-!
# Jacobi ladder step and the mismatch at k = √2 in the Tremblay–Turbiner–Winternitz system

A particle moves in the wedge 0 < φ < π/(2k) in a harmonic potential with barriers proportional to (a(a−1)/cos²(kφ) + b(b−1)/sin²(kφ))/r². The angular eigenfunctions contain Jacobi polynomials with parameters (b − 1/2, a − 1/2) in the variable x = cos(2kφ). Here aa and bb are a and b, Pj1 and Pj2 are the polynomials of degree 1 and 2, written explicitly, and s1 = 2 + a + b is s = 2n + a + b at n = 1.

Combining p radial ladder steps with q angular ones gives a third integral of motion when the mismatch δ = qk − p vanishes. For k = √2, δ = q√2 − p = (2q² − p²)/(p + q√2). The step counts p and q appear as pp and qq, taken as positive reals.
-/

open Real

namespace JacobiLadderStepAndTheMismatch

/-- For positive a, b and x, the Jacobi polynomials P₁ and P₂ with parameters (b − 1/2, a − 1/2) satisfy (s + 1)(1 − x²) dP₁/dx = (1 + a + b)((b − a + (s + 1)x)P₁ − 4P₂), where s = 2 + a + b. -/
theorem jacobi_differentiation_formula_degree_one (x aa bb Pj1 Pj2 s1 : ℝ) (hx : 0 < x) (haa : 0 < aa) (hbb : 0 < bb)
    (ePj1 : Pj1 = (bb + 1 / 2) * (1 + x) / 2 - (aa + 1 / 2) * (1 - x) / 2)
    (ePj2 : Pj2 = (bb + 3 / 2) * (bb + 1 / 2) / 2 * ((1 + x) / 2) ^ 2 - (aa + 3 / 2) * (bb + 3 / 2) * (1 - x ^ 2) / 4 + (aa + 3 / 2) * (aa + 1 / 2) / 2 * ((1 - x) / 2) ^ 2)
    (es1 : s1 = 2 + aa + bb) :
    (s1 + 1) * (1 - x ^ 2) * deriv (fun x ↦ (bb + 1 / 2) * (1 + x) / 2 - (aa + 1 / 2) * (1 - x) / 2) x = (1 + aa + bb) * ((bb - aa + (s1 + 1) * x) * Pj1 - 4 * Pj2) := by
  subst es1 ePj2 ePj1
  have hder : HasDerivAt (fun x ↦ (bb + 1 / 2) * (1 + x) / 2 - (aa + 1 / 2) * (1 - x) / 2) _ x :=
    ((((hasDerivAt_id' _).const_add 1).const_mul (bb + 1 / 2)).div_const 2).fun_sub ((((hasDerivAt_id' _).const_sub 1).const_mul (aa + 1 / 2)).div_const 2)
  rw [hder.deriv]
  ring

/-- The map (p, q) → (p + 2q, p + q) turns 2q² − p², the numerator of the mismatch at k = √2, into its negative. -/
theorem pair_map_reverses_sign_of_mismatch_numerator (pp qq : ℝ) (hpp : 0 < pp) (hqq : 0 < qq) :
    2 * (pp + qq) ^ 2 - (pp + 2 * qq) ^ 2 = -(2 * qq ^ 2 - pp ^ 2) := by
  ring

/-- At k = √2, the map (p, q) → (p + 2q, p + q) multiplies the mismatch δ = q√2 − p by −(√2 − 1). -/
theorem pair_map_scales_mismatch_by_one_sub_sqrt_two (pp qq : ℝ) (hpp : 0 < pp) (hqq : 0 < qq) :
    √2 * (pp + qq) - (pp + 2 * qq) = (-(√2 - 1)) * (√2 * qq - pp) := by
  grind

end JacobiLadderStepAndTheMismatch
